import Mathlib

/-!
# Sputtered atoms at a planar surface barrier: refraction and the inferred barrier height

Ion bombardment sputters atoms from amorphous germanium through a planar surface. The surface barrier U takes the energy U from the normal part of an atom's motion and leaves the parallel part unchanged. An atom has energy x outside and x + U inside. The cosine of its angle to the outward normal is mu outside and m0 = √((x·mu² + U)/(x + U)) inside.

The barrier can be inferred from the energy spectrum outside, taken as proportional to x/(x + U)³. Here f is the fraction of sputtered atoms with outside energy below the window limit w. The inferred barrier is then w(1/√f − 1).
-/

open Real

namespace SputteredAtomsAtAPlanarSurface

/-- At fixed outside energy, the inside energy times the inside cosine times the derivative of the inside cosine with respect to the outside cosine equals the outside energy times the outside cosine. -/
theorem barrier_refraction_angular_jacobian (x mu U m0 : ℝ) (hx : 0 < x) (hmu : 0 < mu) (hU : 0 < U)
    (em0 : m0 = √((x * mu ^ 2 + U) / (x + U))) :
    (x + U) * m0 * deriv (fun mu ↦ √((x * mu ^ 2 + U) / (x + U))) mu = x * mu := by
  subst em0
  have hder : HasDerivAt (fun mu ↦ √((x * mu ^ 2 + U) / (x + U))) _ mu :=
    (((((hasDerivAt_id' _).fun_pow 2).const_mul x).add_const U).div_const (x + U)).sqrt (by positivity)
  rw [hder.deriv]
  field_simp
  ring

/-- At fixed window limit, the derivative of the inferred barrier with respect to the fraction f, divided by the barrier itself, is −1/(2f(1 − √f)). -/
theorem inferred_barrier_relative_sensitivity_to_fraction (w f : ℝ) (hw : 0 < w) (hf : 0 < f) (hne : w * (1 / √f - 1) ≠ 0)
    (hne1 : 2 * f * (1 - √f) ≠ 0) :
    deriv (fun f ↦ w * (1 / √f - 1)) f / (w * (1 / √f - 1)) = (-1) / (2 * f * (1 - √f)) := by
  have hder : HasDerivAt (fun f ↦ w * (1 / √f - 1)) _ f :=
    (((hasDerivAt_const _ 1).fun_div ((hasDerivAt_id' _).sqrt (by positivity)) (by positivity)).sub_const 1).const_mul w
  rw [hder.deriv]
  field_simp
  rw [Real.sq_sqrt (by positivity)]
  ring

end SputteredAtomsAtAPlanarSurface
